import Mathlib

/-!
# Phase space and occupation factors in quasiparticle relaxation

In a three-dimensional, homogeneous gas of spin-1/2 fermions, a particle near the Fermi level relaxes by scattering off a second particle through a weak contact interaction. M is the particle mass, kf the Fermi wavevector and hb the reduced Planck constant ħ. The Fermi energy is hb²kf²/(2M), and the density of states per spin and volume at the Fermi level is M kf/(2π²hb²).

The second particle goes from energy y to energy y + s, both measured from the chemical potential in units of k_BT, where k_B is the Boltzmann constant and T the temperature. The energy transfer s is positive. The equilibrium occupation at y is the Fermi function 1/(exp y + 1), and 1/(exp s − 1) is the Bose function of s.
-/

open Real

namespace PhaseSpaceAndOccupationFactorsIn

/-- The prefactor M³/(16π⁴ħ⁶k_F) times the length 2k_F of the interval of wavevector transfers equals the square of the density of states divided by four times the Fermi energy. -/
theorem momentum_factor_eq_density_of_states_sq_div_four_fermi_energy (M kf hb : ℝ) (hM : 0 < M) (hkf : 0 < kf) (hhb : 0 < hb) :
    M ^ 3 * 2 * kf / (16 * π ^ 4 * hb ^ 6 * kf) = (M * kf / (2 * π ^ 2 * hb ^ 2)) ^ 2 / (4 * hb ^ 2 * kf ^ 2 / (2 * M)) := by
  field_simp
  ring

/-- The occupation at y times the vacancy at y + s equals the difference of the occupations at y and y + s, multiplied by one plus the Bose function of s. -/
theorem occupied_mul_empty_above_eq_one_add_bose_mul_fermi_diff (y s : ℝ) (hs : 0 < s) (hne : exp s - 1 ≠ 0) :
    1 / (exp y + 1) * (1 - 1 / (exp (y + s) + 1)) = (1 + 1 / (exp s - 1)) * (1 / (exp y + 1) - 1 / (exp (y + s) + 1)) := by
  simp only [Real.exp_add, Real.exp_sub, Real.exp_neg]
  field_simp
  ring

/-- The vacancy at y times the occupation at y + s equals the difference of the occupations at y and y + s, multiplied by the Bose function of s. -/
theorem empty_mul_occupied_above_eq_bose_mul_fermi_diff (y s : ℝ) (hs : 0 < s) (hne : exp s - 1 ≠ 0) :
    (1 - 1 / (exp y + 1)) / (exp (y + s) + 1) = 1 / (exp s - 1) * (1 / (exp y + 1) - 1 / (exp (y + s) + 1)) := by
  simp only [Real.exp_add, Real.exp_sub, Real.exp_neg]
  field_simp
  ring

end PhaseSpaceAndOccupationFactorsIn
